import Mathlib

/-!
# Charging of an irradiated insulating film with beam-induced conductivity

An electron beam charges a laterally uniform insulating film on a grounded conductor and makes it conduct. With ohmic conduction and charge deposited at the surface, Gauss's law and charge conservation give eps·dF/dt + σF = J. Here F is the field towards the conductor, t time, eps the absolute permittivity, σ the conductivity and J the net injected current density (Jc when constant). The basic premise is σ = B × dose rate, with B constant. G is the constant absorbed dose rate, except in the ramped exposure, where the dose rate is G·t; kap is the fixed ratio of J to dose rate. At constant dose rate, x = BGt/eps is the reduced dose and f = BGF/J the reduced field. A dark conductivity σ_d enters through r = σ_d/(BG), a conductivity response time tr through a = tr·BG/eps. All variables are positive.
-/

open Real

namespace ChargingOfAnIrradiatedInsulatingFilm

/-- For constant injected current density Jc and constant dose rate G, the field F = Jc/(BG)·(1 − exp(−BGt/eps)) satisfies eps·dF/dt + BG·F = Jc. -/
theorem constant_exposure_field_solves_field_equation (t eps B G Jc : ℝ) (ht : 0 < t) (heps : 0 < eps) (hB : 0 < B) (hG : 0 < G) (hJc : 0 < Jc) :
    eps * deriv (fun t ↦ Jc / (B * G) * (1 - exp ((-B) * G * t / eps))) t + B * G * (Jc / (B * G) * (1 - exp ((-B) * G * t / eps))) = Jc := by
  have hder : HasDerivAt (fun t ↦ Jc / (B * G) * (1 - exp ((-B) * G * t / eps))) _ t :=
    ((((hasDerivAt_id' _).const_mul ((-B) * G)).div_const eps).exp.const_sub 1).const_mul (Jc / (B * G))
  rw [hder.deriv]
  field_simp
  ring

/-- For a linearly rising dose rate G·t and injected current density kap·G·t, the field F = (kap/B)·(1 − exp(−BQ/eps)), with accumulated dose Q = Gt²/2, satisfies eps·dF/dt + BGt·F = kap·G·t. -/
theorem ramped_exposure_field_solves_field_equation (t eps B G kap : ℝ) (ht : 0 < t) (heps : 0 < eps) (hB : 0 < B) (hG : 0 < G)
    (hkap : 0 < kap) :
    eps * deriv (fun t ↦ kap / B * (1 - exp ((-B) * G * t ^ 2 / (2 * eps)))) t + B * G * t * (kap / B * (1 - exp ((-B) * G * t ^ 2 / (2 * eps)))) = kap * G * t := by
  have hder : HasDerivAt (fun t ↦ kap / B * (1 - exp ((-B) * G * t ^ 2 / (2 * eps)))) _ t :=
    (((((hasDerivAt_id' _).fun_pow 2).const_mul ((-B) * G)).div_const (2 * eps)).exp.const_sub 1).const_mul (kap / B)
  rw [hder.deriv]
  field_simp
  ring

/-- The reduced field f = (1 − exp(−(1 + r)x))/(1 + r) satisfies df/dx + (1 + r)f = 1, the field equation with dark conduction. -/
theorem dark_conduction_field_solves_reduced_equation (x r : ℝ) (hx : 0 < x) (hr : 0 < r) :
    deriv (fun x ↦ (1 - exp ((-(1 + r)) * x)) / (1 + r)) x + (1 + r) * ((1 - exp ((-(1 + r)) * x)) / (1 + r)) = 1 := by
  have hder : HasDerivAt (fun x ↦ (1 - exp ((-(1 + r)) * x)) / (1 + r)) _ x :=
    (((hasDerivAt_id' _).const_mul (-(1 + r))).exp.const_sub 1).div_const (1 + r)
  rw [hder.deriv]
  field_simp
  ring

/-- At constant dose rate G, the conductivity σ = BG·(1 − exp(−t/tr)) satisfies the delayed-response equation tr·dσ/dt + σ = BG. -/
theorem delayed_conductivity_solves_relaxation_equation (t tr B G : ℝ) (ht : 0 < t) (htr : 0 < tr) (hB : 0 < B) (hG : 0 < G) :
    tr * deriv (fun t ↦ B * G * (1 - exp ((-t) / tr))) t + B * G * (1 - exp ((-t) / tr)) = B * G := by
  have hder : HasDerivAt (fun t ↦ B * G * (1 - exp ((-t) / tr))) _ t :=
    (((hasDerivAt_id' _).fun_neg.div_const tr).exp.const_sub 1).const_mul (B * G)
  rw [hder.deriv]
  field_simp
  ring

/-- The derivative of x − a + a·exp(−x/a) with respect to x is 1 − exp(−x/a), the reduced delayed conductivity σ/(BG) that multiplies f in the reduced field equation. -/
theorem delayed_response_integrating_factor_exponent_derivative (x a : ℝ) (hx : 0 < x) (ha : 0 < a) :
    deriv (fun x ↦ x - a + a * exp ((-x) / a)) x = 1 - exp ((-x) / a) := by
  have hder : HasDerivAt (fun x ↦ x - a + a * exp ((-x) / a)) _ x :=
    ((hasDerivAt_id' _).sub_const a).fun_add (((hasDerivAt_id' _).fun_neg.div_const a).exp.const_mul a)
  rw [hder.deriv]
  field_simp
  ring

end ChargingOfAnIrradiatedInsulatingFilm
